import Mathlib

/-!
# Flexoelectric coupling and the stiffness of a polarisation wave

In a cubic centrosymmetric crystal without surfaces, a transverse polarisation P and a transverse displacement u point along [010] and vary along [100]. No other mode is coupled to them. The free energy per volume is (a/2)·P² + (gs/2)·(∂ₓP)² + (hs/2)·(∂ₓ²P)² + (cs/2)·(∂ₓu)² + fs·(∂ₓP)·(∂ₓu), where cs is the shear stiffness and fs the flexoelectric coupling, here taken as positive. The wave number is q. With the displacement relaxed, a polarisation wave has the stiffness a − ks·q² + hs·q⁴, where ks = fs²/cs − gs is the negative of the effective coefficient of (∂ₓP)²/2.
-/

open Real

namespace FlexoelectricCouplingAndTheStiffnessOf

/-- The stiffness of a polarisation wave with relaxed displacement equals hs times the square of q² − ks/(2·hs), plus the q-independent term a − ks²/(4·hs). -/
theorem polarisation_wave_stiffness_eq_completed_square (a gs hs cs fs q ks : ℝ) (ha : 0 < a) (hgs : 0 < gs) (hhs : 0 < hs) (hcs : 0 < cs)
    (hfs : 0 < fs) (hq : 0 < q) (eks : ks = fs ^ 2 / cs - gs) :
    a - ks * q ^ 2 + hs * q ^ 4 = hs * (q ^ 2 - ks / (2 * hs)) ^ 2 + a - ks ^ 2 / (4 * hs) := by
  subst eks
  field_simp
  ring

/-- The derivative of ks = fs²/cs − gs with respect to the flexoelectric coupling fs, at fixed cs and gs, multiplied by fs, is 2·fs²/cs. -/
theorem flexoelectric_coupling_mul_deriv_ks (gs cs fs : ℝ) (hgs : 0 < gs) (hcs : 0 < cs) (hfs : 0 < fs) :
    fs * deriv (fun fs ↦ fs ^ 2 / cs - gs) fs = 2 * fs ^ 2 / cs := by
  have hder : HasDerivAt (fun fs ↦ fs ^ 2 / cs - gs) _ fs :=
    (((hasDerivAt_id' _).fun_pow 2).div_const cs).sub_const gs
  rw [hder.deriv]
  ring

/-- The derivative of ks = fs²/cs − gs with respect to the shear stiffness cs, at fixed fs and gs, multiplied by cs, is −fs²/cs. -/
theorem shear_stiffness_mul_deriv_ks (gs cs fs : ℝ) (hgs : 0 < gs) (hcs : 0 < cs) (hfs : 0 < fs) :
    cs * deriv (fun cs ↦ fs ^ 2 / cs - gs) cs = (-fs ^ 2) / cs := by
  have hder : HasDerivAt (fun cs ↦ fs ^ 2 / cs - gs) _ cs :=
    ((hasDerivAt_const _ (fs ^ 2)).fun_div (hasDerivAt_id' _) (by positivity)).sub_const gs
  rw [hder.deriv]
  field_simp
  ring

end FlexoelectricCouplingAndTheStiffnessOf
